import Mathlib

/-!
# Grain growth and stress in a thin film on a rigid substrate

A film of square columnar grains is bonded to a rigid substrate that fixes its in-plane dimensions. It is free of stress at the initial grain side d0. Growth to the grain side d removes grain boundaries and puts the film in tension. Each boundary has the energy g and the excess volume b, both per unit area and constant during growth; b appears as an expansion normal to the boundary. The film is linearly elastic, its top surface is free, and Y is its biaxial modulus, the ratio of in-plane stress to the equal in-plane elastic strain. To first order in b, this strain is b (1/d0 − 1/d). Energies are per unit initial film volume. The arrest grain side darr, where the total energy is stationary, is given by 1/darr = 1/d0 − g/(Y b²).
-/

open Real

namespace GrainGrowthAndStressInA

/-- The derivative of the in-plane elastic strain 1/(1 − b (1/d0 − 1/d)) − 1 with respect to the excess volume b, taken at b = 0, is 1/d0 − 1/d. -/
theorem deriv_elastic_strain_at_zero_excess_volume (d d0 : ℝ) (hd : 0 < d) (hd0 : 0 < d0) (hne : 1 - 0 * (1 / d0 - 1 / d) ≠ 0) :
    deriv (fun b ↦ 1 / (1 - b * (1 / d0 - 1 / d)) - 1) 0 = 1 / d0 - 1 / d := by
  have hder : HasDerivAt (fun b ↦ 1 / (1 - b * (1 / d0 - 1 / d)) - 1) _ 0 :=
    ((hasDerivAt_const _ 1).fun_div (((hasDerivAt_id' _).mul_const (1 / d0 - 1 / d)).const_sub 1) (by positivity)).sub_const 1
  rw [hder.deriv]
  ring

/-- The sum of boundary energy 2g/d and elastic energy Y b² (1/d0 − 1/d)² has the derivative −(2/d²) (g − Y b² (1/d0 − 1/d)) with respect to the grain side d. -/
theorem deriv_total_energy_wrt_grain_side (g b Y d d0 : ℝ) (hg : 0 < g) (hb : 0 < b) (hY : 0 < Y) (hd : 0 < d) (hd0 : 0 < d0) :
    deriv (fun d ↦ 2 * g / d + Y * b ^ 2 * (1 / d0 - 1 / d) ^ 2) d = (-2) / d ^ 2 * (g - Y * b ^ 2 * (1 / d0 - 1 / d)) := by
  have hder : HasDerivAt (fun d ↦ 2 * g / d + Y * b ^ 2 * (1 / d0 - 1 / d) ^ 2) _ d :=
    ((hasDerivAt_const _ (2 * g)).fun_div (hasDerivAt_id' _) (by positivity)).fun_add (((((hasDerivAt_const _ 1).fun_div (hasDerivAt_id' _) (by positivity)).const_sub (1 / d0)).fun_pow 2).const_mul (Y * b ^ 2))
  rw [hder.deriv]
  ring

/-- At the arrest grain side darr, the in-plane stress Y b (1/d0 − 1/darr) equals the boundary energy divided by the excess volume, g/b. -/
theorem stress_at_arrest_eq_boundary_energy_div_excess_volume (g b Y d0 darr : ℝ) (hg : 0 < g) (hb : 0 < b) (hY : 0 < Y) (hd0 : 0 < d0)
    (hne : 1 / d0 - g / (Y * b ^ 2) ≠ 0) (hne1 : darr ≠ 0)
    (edarr : darr = 1 / (1 / d0 - g / (Y * b ^ 2))) :
    Y * b * (1 / d0 - 1 / darr) = g / b := by
  subst edarr
  field_simp
  ring

end GrainGrowthAndStressInA
